import Mathlib

/-!
# Doping exponents of the avalanche breakdown field and voltage in a one-sided junction

An abrupt one-sided p⁺n junction with uniform donor density N is treated in the depletion approximation, in steady state, without recombination. In a field E, holes ionise with coefficient α = a·exp(−b/E) and electrons with kk·α. The variable z is ∫α dx measured from the junction, Pt is the constant total particle flux, and Pn is the electron flux injected at z = 0. At breakdown Pt diverges; the peak field is then E_c and the voltage V_B. Write t = b/E and u = b/E_c.

The derivation, not formalised here, gives the doping exponents γ = d(ln E_c)/d(ln N) = 1/((u+2)(1−δ)) and β = d(ln V_B)/d(ln N) = 2γ−1. Here δ is the mean of 2/(t+2)² over t ≥ u with weight exp(−t)/t², so 0 < δ < 2/(u+2)². For large u, β approaches −u/(u+2).
-/

open Real

namespace DopingExponentsOfTheAvalancheBreakdown

/-- For kk ≠ 1, the electron flux Φₙ(z) = Pn·exp(−(1−kk)z) + Pt·(1 − exp(−(1−kk)z))/(1−kk) satisfies the continuity equation dΦₙ/dz = Pt − (1−kk)Φₙ. -/
theorem electron_flux_solves_continuity_equation (z Pt Pn kk : ℝ) (hz : 0 < z) (hPt : 0 < Pt) (hPn : 0 < Pn) (hkk : 0 < kk)
    (hne : 1 - kk ≠ 0) :
    deriv (fun z ↦ Pn * exp ((-(1 - kk)) * z) + Pt * (1 - exp ((-(1 - kk)) * z)) / (1 - kk)) z = Pt - (1 - kk) * (Pn * exp ((-(1 - kk)) * z) + Pt * (1 - exp ((-(1 - kk)) * z)) / (1 - kk)) := by
  have hder : HasDerivAt (fun z ↦ Pn * exp ((-(1 - kk)) * z) + Pt * (1 - exp ((-(1 - kk)) * z)) / (1 - kk)) _ z :=
    (((hasDerivAt_id' _).const_mul (-(1 - kk))).exp.const_mul Pn).fun_add (((((hasDerivAt_id' _).const_mul (-(1 - kk))).exp.const_sub 1).const_mul Pt).div_const (1 - kk))
  rw [hder.deriv]
  field_simp
  ring

/-- For kk ≠ 1, the total flux Pt minus the part of the electron flux proportional to Pt equals Pt times the factor (exp(−(1−kk)z) − kk)/(1−kk). -/
theorem total_flux_terms_collect_into_one_factor (z Pt kk : ℝ) (hz : 0 < z) (hPt : 0 < Pt) (hkk : 0 < kk) (hne : 1 - kk ≠ 0) :
    Pt - Pt * (1 - exp ((-(1 - kk)) * z)) / (1 - kk) = Pt * (exp ((-(1 - kk)) * z) - kk) / (1 - kk) := by
  field_simp
  ring

/-- For kk ≠ 1, the factor (exp(−(1−kk)z) − kk)/(1−kk) that multiplies the total flux has the derivative −exp(−(1−kk)z) with respect to the accumulated ionisation z. -/
theorem deriv_total_flux_factor (z kk : ℝ) (hz : 0 < z) (hkk : 0 < kk) (hne : 1 - kk ≠ 0) :
    deriv (fun z ↦ (exp ((-(1 - kk)) * z) - kk) / (1 - kk)) z = -exp ((-(1 - kk)) * z) := by
  have hder : HasDerivAt (fun z ↦ (exp ((-(1 - kk)) * z) - kk) / (1 - kk)) _ z :=
    (((hasDerivAt_id' _).const_mul (-(1 - kk))).exp.sub_const kk).div_const (1 - kk)
  rw [hder.deriv]
  field_simp

/-- For t > 0, minus the derivative of exp(−t)/(t(t+2)) with respect to t equals the ionisation weight exp(−t)/t² times 1 − 2/(t+2)². -/
theorem neg_deriv_eq_ionisation_weight_times_correction (t : ℝ) (ht : 0 < t) :
    -deriv (fun t ↦ exp (-t) / (t * (t + 2))) t = exp (-t) / t ^ 2 * (1 - 2 / (t + 2) ^ 2) := by
  have hder : HasDerivAt (fun t ↦ exp (-t) / (t * (t + 2))) _ t :=
    (hasDerivAt_id' _).fun_neg.exp.fun_div ((hasDerivAt_id' _).fun_mul ((hasDerivAt_id' _).add_const 2)) (by positivity)
  rw [hder.deriv]
  field_simp
  ring

/-- The expression 1/((u+2)(1−δ)) for the critical-field exponent γ, evaluated at the upper bound 2/(u+2)² of δ, equals (u+2)/(u²+4u+2). -/
theorem field_exponent_expression_at_delta_bound (u : ℝ) (hu : 0 < u) (hne : (u + 2) * (1 - 2 / (u + 2) ^ 2) ≠ 0) :
    1 / ((u + 2) * (1 - 2 / (u + 2) ^ 2)) = (u + 2) / (u ^ 2 + 4 * u + 2) := by
  grind

/-- The expression 2γ − 1 for the breakdown-voltage exponent, evaluated at the upper bound (u+2)/(u²+4u+2) of γ, exceeds the large-u form −u/(u+2) by exactly 4/((u+2)(u²+4u+2)). -/
theorem voltage_exponent_bound_minus_large_u_form (u : ℝ) (hu : 0 < u) :
    2 * (u + 2) / (u ^ 2 + 4 * u + 2) - 1 + u / (u + 2) = 4 / ((u + 2) * (u ^ 2 + 4 * u + 2)) := by
  field_simp
  ring

end DopingExponentsOfTheAvalancheBreakdown
